import Mathlib

/-!
# Strain shifts of the silicon conduction valleys

The lowest conduction valleys of silicon lie along the cubic axes x, y and z. The crystal is strained by p along both x and y (p = e_xx = e_yy) and by s along z (s = e_zz), so the trace of the strain is 2p + s. Tensile strain counts as positive, and both p and s are assumed positive.

In the linear model used here, a valley along axis i shifts in energy by Ξ_d·Tr(e) + Ξ_u·e_ii. The deformation potentials Ξ_d and Ξ_u are written Xd and Xu, and both are assumed positive. The mean shift over the three axes is (Xd + Xu/3)(2p + s).
-/

open Real

namespace StrainShiftsOfTheSiliconConduction

/-- The energy shift of the valleys along z equals the mean shift over the three axes plus two thirds of Ξ_u times the strain difference s − p. -/
theorem z_valley_shift_eq_mean_add_shear (Xd Xu p s : ℝ) (hXd : 0 < Xd) (hXu : 0 < Xu) (hp : 0 < p) (hs : 0 < s) :
    Xd * (2 * p + s) + Xu * s = (Xd + Xu / 3) * (2 * p + s) + 2 * Xu * (s - p) / 3 := by
  ring

/-- The energy shift of the valleys along x or y equals the mean shift over the three axes minus one third of Ξ_u times the strain difference s − p. -/
theorem in_plane_valley_shift_eq_mean_sub_shear (Xd Xu p s : ℝ) (hXd : 0 < Xd) (hXu : 0 < Xu) (hp : 0 < p) (hs : 0 < s) :
    Xd * (2 * p + s) + Xu * p = (Xd + Xu / 3) * (2 * p + s) - Xu * (s - p) / 3 := by
  ring

end StrainShiftsOfTheSiliconConduction
